import Mathlib

/-!
# Carrier currents and voltage in the flooded layer of a p-i-n diode

A forward-biased p-i-n diode has a lightly doped layer of thickness w, flooded by equally dense electrons and holes. The premises are steady state, high injection, constant mobilities m1 (electrons) and m2 (holes), constant ambipolar lifetime t, Boltzmann statistics and ideal emitters. Here x is position, e1 the electric field and vt the thermal voltage k_BT/q; jn and jp are the electron and hole current densities divided by the elementary charge q. In the two current identities, the carrier density f is the test profile 1 + x², not the diode's actual profile. The diode's density relative to its mean is g(y) = v[cosh(vy)/sinh(v) − b·sinh(vy)/cosh(v)]. The coordinate y = 2x/w runs from −1 (p⁺ boundary) to 1 (n⁺ boundary), b = (m1−m2)/(m1+m2), and v = w/(2L), with L the ambipolar diffusion length.
-/

open Real

namespace CarrierCurrentsAndVoltageInThe

/-- For the test profile f = 1 + x², at positive x and positive field, the diffusion terms cancel when the electron and hole currents are divided by their mobilities and added: jn/m1 + jp/m2 = 2·f·e1. -/
theorem diffusion_cancels_in_sum_of_currents_over_mobilities_for_test_profile (x m1 m2 e1 vt f jn jp : ℝ) (hx : 0 < x) (hm1 : 0 < m1) (hm2 : 0 < m2) (he1 : 0 < e1)
    (hvt : 0 < vt) (ef : f = 1 + x ^ 2)
    (ejn : jn = m1 * (f * e1 + vt * deriv (fun x ↦ 1 + x ^ 2) x))
    (ejp : jp = m2 * (f * e1 - vt * deriv (fun x ↦ 1 + x ^ 2) x)) :
    jn / m1 + jp / m2 = 2 * f * e1 := by
  subst ejp ejn ef
  have hder : HasDerivAt (fun x ↦ 1 + x ^ 2) _ x :=
    ((hasDerivAt_id' _).fun_pow 2).const_add 1
  rw [hder.deriv]
  field_simp
  ring

/-- The resistive part w²/((m1 + m2)t) and the diffusive part w²(m1 − m2)²/(4·m1·m2·(m1 + m2)t) add up to w²(m1 + m2)/(4·m1·m2·t), the expression for the voltage across a nearly uniform plasma. -/
theorem resistive_plus_diffusive_part_eq_uniform_plasma_voltage (w t m1 m2 : ℝ) (hw : 0 < w) (ht : 0 < t) (hm1 : 0 < m1) (hm2 : 0 < m2) :
    w ^ 2 / ((m1 + m2) * t) + w ^ 2 * (m1 - m2) ^ 2 / (4 * m1 * m2 * (m1 + m2) * t) = w ^ 2 * (m1 + m2) / (4 * m1 * m2 * t) := by
  field_simp
  ring

/-- At the n⁺ boundary y = 1, the normalised density profile g has the slope dg/dy = v²(1 − b). -/
theorem slope_of_normalised_density_at_n_plus_boundary (v b : ℝ) (hv : 0 < v) :
    deriv (fun y ↦ v * (cosh (v * y) / sinh v - b * sinh (v * y) / cosh v)) 1 = v ^ 2 * (1 - b) := by
  have hder : HasDerivAt (fun y ↦ v * (cosh (v * y) / sinh v - b * sinh (v * y) / cosh v)) _ 1 :=
    ((((hasDerivAt_id' _).const_mul v).cosh.div_const (sinh v)).fun_sub ((((hasDerivAt_id' _).const_mul v).sinh.const_mul b).div_const (cosh v))).const_mul v
  rw [hder.deriv]
  field_simp

end CarrierCurrentsAndVoltageInThe
